import Mathlib

/-!
# Pulses and double rates of a voltage-biased transition-edge sensor

A transition-edge sensor with heat capacity C, thermal conductance G and resistance R(T) is biased at constant voltage through an inductance L, with zero load resistance. Its steady state has resistance R₀, current I₀ and Joule power P₀. The loop gain is g = I₀²(dR/dT)/G. With τ=C/G, time u=t/τ, ℓ=L/(R₀τ), current departure x=δI/I₀ and temperature departure y=GδT/P₀, the linearised circuit equation is ℓ dx/du = −x−gy and the heat equation is dy/du = 2x+(g−1)y. The decay rates solve a quadratic with discriminant D = (g−1)²ℓ²−2(1+3g)ℓ+1.

A photon absorbed at u=0 starts a pulse from x=0, y=y₀. For g=8, xc and yc are x/y₀ and y/y₀ at ℓ=1/49 (critical damping), and xg and yg are x/y₀ and y/y₀ at ℓ=1 (growth with a double rate).
-/

open Real

namespace PulsesAndDoubleRatesOfA

/-- For g = 8 and ℓ = 1/49, the critically damped pulse xc = −8·49·u·exp(−21u), yc = (1 + 28u)·exp(−21u) satisfies the circuit equation (1/49)·d(xc)/du = −xc − 8·yc at every time u > 0. -/
theorem critically_damped_pulse_satisfies_circuit_equation (u xc yc : ℝ) (hu : 0 < u) (exc : xc = (-8) * 49 * u * exp ((-21) * u))
    (eyc : yc = (1 + 28 * u) * exp ((-21) * u)) :
    deriv (fun u ↦ (-8) * 49 * u * exp ((-21) * u)) u / 49 = (-xc) - 8 * yc := by
  subst eyc exc
  have hder : HasDerivAt (fun u ↦ (-8) * 49 * u * exp ((-21) * u)) _ u :=
    ((hasDerivAt_id' _).const_mul ((-8) * 49)).fun_mul ((hasDerivAt_id' _).const_mul (-21)).exp
  rw [hder.deriv]
  ring

/-- For g = 8 and ℓ = 1, the growing pulse xg = −8u·exp(3u), yg = (1 + 4u)·exp(3u) satisfies the circuit equation d(xg)/du = −xg − 8·yg at every time u > 0. -/
theorem growing_pulse_satisfies_circuit_equation (u xg yg : ℝ) (hu : 0 < u) (exg : xg = (-8) * u * exp (3 * u))
    (eyg : yg = (1 + 4 * u) * exp (3 * u)) :
    deriv (fun u ↦ (-8) * u * exp (3 * u)) u = (-xg) - 8 * yg := by
  subst eyg exg
  have hder : HasDerivAt (fun u ↦ (-8) * u * exp (3 * u)) _ u :=
    ((hasDerivAt_id' _).const_mul (-8)).fun_mul ((hasDerivAt_id' _).const_mul 3).exp
  rw [hder.deriv]
  ring

/-- For a loop gain g > 0, the expression (1 + 3g)² − (g − 1)², a quarter of the discriminant of the double-rate condition D = 0 as a quadratic in ℓ, equals 8g(g + 1). -/
theorem quarter_discriminant_of_double_rate_condition (g : ℝ) (hg : 0 < g) :
    (1 + 3 * g) ^ 2 - (g - 1) ^ 2 = 8 * g * (g + 1) := by
  ring

end PulsesAndDoubleRatesOfA
